import Mathlib

/-!
# Strain shift of a migration barrier and elastic dipoles in a four-spring model

An atom jumps along the line joining two axial atoms, each a1 from the centre, through a perpendicular two-atom gate of half-width d1. Springs tie it to the gate atoms (stiffness k1, natural length l1) and axial atoms (stiffness q1, natural length L1). Strains et1 along the jump and en1 across it change these distances to a1(1+et1) and d1(1+en1). K1 = k1+q1, and rho1 = k1·l1/K1 is the gate-spring length at the energy minima. The strained half-width is assumed below rho1, with both minima between the axial atoms. The expressions for the static spring energies, Ui1 in the initial state (a minimum) and Us1 at the saddle (the centre), are premises; they appear written out inside the derivatives. An elastic dipole component is minus the derivative of a state's energy with respect to the corresponding strain, where that strain is zero.
-/

open Real

namespace StrainShiftOfAMigrationBarrier

/-- The migration barrier Us1 − Ui1 equals K1 times the square of the difference between rho1 and the strained gate half-width d1(1+en1). -/
theorem barrier_closed_form_at_finite_strain (k1 q1 l1 d1 a1 L1 en1 et1 K1 Ui1 Us1 rho1 : ℝ) (hk1 : 0 < k1) (hq1 : 0 < q1)
    (hl1 : 0 < l1) (hd1 : 0 < d1) (ha1 : 0 < a1) (hL1 : 0 < L1) (eK1 : K1 = k1 + q1)
    (eUi1 : Ui1 = k1 * q1 * l1 ^ 2 / K1 - q1 * (d1 * (1 + en1)) ^ 2 + q1 * (a1 * (1 + et1) - L1) ^ 2)
    (eUs1 : Us1 = k1 * (l1 - d1 * (1 + en1)) ^ 2 + q1 * (a1 * (1 + et1) - L1) ^ 2)
    (erho1 : rho1 = k1 * l1 / K1) :
    Us1 - Ui1 = K1 * (rho1 - d1 * (1 + en1)) ^ 2 := by
  subst erho1 eUs1 eUi1 eK1
  field_simp
  ring

/-- The dipole component of the saddle along the jump, minus the derivative of its energy with respect to et1 at et1 = 0, is 2·q1·(L1 − a1)·a1 for any en1. -/
theorem saddle_dipole_along_jump (k1 q1 l1 d1 a1 L1 en1 : ℝ) (hk1 : 0 < k1) (hq1 : 0 < q1) (hl1 : 0 < l1) (hd1 : 0 < d1)
    (ha1 : 0 < a1) (hL1 : 0 < L1) :
    -deriv (fun et1 ↦ k1 * (l1 - d1 * (1 + en1)) ^ 2 + q1 * (a1 * (1 + et1) - L1) ^ 2) 0 = 2 * q1 * (L1 - a1) * a1 := by
  have hder : HasDerivAt (fun et1 ↦ k1 * (l1 - d1 * (1 + en1)) ^ 2 + q1 * (a1 * (1 + et1) - L1) ^ 2) _ 0 :=
    ((((((hasDerivAt_id' _).const_add 1).const_mul a1).sub_const L1).fun_pow 2).const_mul q1).const_add (k1 * (l1 - d1 * (1 + en1)) ^ 2)
  rw [hder.deriv]
  ring

/-- The dipole component of the saddle along the gate axis, minus the derivative of its energy with respect to en1 at en1 = 0, is 2·k1·(l1 − d1)·d1 for any et1. -/
theorem saddle_dipole_along_gate_axis (k1 q1 l1 d1 a1 L1 et1 : ℝ) (hk1 : 0 < k1) (hq1 : 0 < q1) (hl1 : 0 < l1) (hd1 : 0 < d1)
    (ha1 : 0 < a1) (hL1 : 0 < L1) :
    -deriv (fun en1 ↦ k1 * (l1 - d1 * (1 + en1)) ^ 2 + q1 * (a1 * (1 + et1) - L1) ^ 2) 0 = 2 * k1 * (l1 - d1) * d1 := by
  have hder : HasDerivAt (fun en1 ↦ k1 * (l1 - d1 * (1 + en1)) ^ 2 + q1 * (a1 * (1 + et1) - L1) ^ 2) _ 0 :=
    ((((((hasDerivAt_id' _).const_add 1).const_mul d1).const_sub l1).fun_pow 2).const_mul k1).add_const (q1 * (a1 * (1 + et1) - L1) ^ 2)
  rw [hder.deriv]
  ring

/-- The dipole component of the initial state along the jump, minus the derivative of its energy with respect to et1 at et1 = 0, is 2·q1·(L1 − a1)·a1 for any en1, the same value as at the saddle. -/
theorem initial_dipole_along_jump (k1 q1 l1 d1 a1 L1 en1 : ℝ) (hk1 : 0 < k1) (hq1 : 0 < q1) (hl1 : 0 < l1) (hd1 : 0 < d1)
    (ha1 : 0 < a1) (hL1 : 0 < L1) :
    -deriv (fun et1 ↦ k1 * q1 * l1 ^ 2 / (k1 + q1) - q1 * (d1 * (1 + en1)) ^ 2 + q1 * (a1 * (1 + et1) - L1) ^ 2) 0 = 2 * q1 * (L1 - a1) * a1 := by
  have hder : HasDerivAt (fun et1 ↦ k1 * q1 * l1 ^ 2 / (k1 + q1) - q1 * (d1 * (1 + en1)) ^ 2 + q1 * (a1 * (1 + et1) - L1) ^ 2) _ 0 :=
    ((((((hasDerivAt_id' _).const_add 1).const_mul a1).sub_const L1).fun_pow 2).const_mul q1).const_add (k1 * q1 * l1 ^ 2 / (k1 + q1) - q1 * (d1 * (1 + en1)) ^ 2)
  rw [hder.deriv]
  ring

/-- The dipole component of the initial state along the gate axis, minus the derivative of its energy with respect to en1 at en1 = 0, is 2·q1·d1² for any et1. -/
theorem initial_dipole_along_gate_axis (k1 q1 l1 d1 a1 L1 et1 : ℝ) (hk1 : 0 < k1) (hq1 : 0 < q1) (hl1 : 0 < l1) (hd1 : 0 < d1)
    (ha1 : 0 < a1) (hL1 : 0 < L1) :
    -deriv (fun en1 ↦ k1 * q1 * l1 ^ 2 / (k1 + q1) - q1 * (d1 * (1 + en1)) ^ 2 + q1 * (a1 * (1 + et1) - L1) ^ 2) 0 = 2 * q1 * d1 ^ 2 := by
  have hder : HasDerivAt (fun en1 ↦ k1 * q1 * l1 ^ 2 / (k1 + q1) - q1 * (d1 * (1 + en1)) ^ 2 + q1 * (a1 * (1 + et1) - L1) ^ 2) _ 0 :=
    ((((((hasDerivAt_id' _).const_add 1).const_mul d1).fun_pow 2).const_mul q1).const_sub (k1 * q1 * l1 ^ 2 / (k1 + q1))).add_const (q1 * (a1 * (1 + et1) - L1) ^ 2)
  rw [hder.deriv]
  ring

/-- The gate-axis dipole component of the saddle, 2·k1·(l1 − d1)·d1, minus that of the initial state, 2·q1·d1², equals 2·K1·d1·(rho1 − d1). -/
theorem dipole_difference_along_gate_axis (k1 q1 l1 d1 K1 rho1 : ℝ) (hk1 : 0 < k1) (hq1 : 0 < q1) (hl1 : 0 < l1) (hd1 : 0 < d1)
    (eK1 : K1 = k1 + q1) (erho1 : rho1 = k1 * l1 / K1) :
    2 * k1 * (l1 - d1) * d1 - 2 * q1 * d1 ^ 2 = 2 * K1 * d1 * (rho1 - d1) := by
  subst erho1 eK1
  field_simp
  ring

/-- The barrier Us1 − Ui1 is exactly its unstrained value K1·(rho1 − d1)², minus the dipole difference 2·K1·d1·(rho1 − d1) times the strain en1, plus the quadratic term K1·d1²·en1². -/
theorem barrier_expansion_in_gate_strain (k1 q1 l1 d1 a1 L1 en1 et1 K1 Ui1 Us1 rho1 : ℝ) (hk1 : 0 < k1) (hq1 : 0 < q1)
    (hl1 : 0 < l1) (hd1 : 0 < d1) (ha1 : 0 < a1) (hL1 : 0 < L1) (eK1 : K1 = k1 + q1)
    (eUi1 : Ui1 = k1 * q1 * l1 ^ 2 / K1 - q1 * (d1 * (1 + en1)) ^ 2 + q1 * (a1 * (1 + et1) - L1) ^ 2)
    (eUs1 : Us1 = k1 * (l1 - d1 * (1 + en1)) ^ 2 + q1 * (a1 * (1 + et1) - L1) ^ 2)
    (erho1 : rho1 = k1 * l1 / K1) :
    Us1 - Ui1 = K1 * (rho1 - d1) ^ 2 - 2 * K1 * d1 * (rho1 - d1) * en1 + K1 * d1 ^ 2 * en1 ^ 2 := by
  subst erho1 eUs1 eUi1 eK1
  field_simp
  ring

end StrainShiftOfAMigrationBarrier
